import Mathlib

/-!
# Rinsing zirconium from a cup with adsorbing walls: three derivatives

A cup holds zirconium in a retained liquid volume v and on its walls, which adsorb linearly and reversibly with capacity KA (a volume). Write w = v + KA. Each rinse adds a volume Vs of zirconium-free liquid, reaches equilibrium, and drains Vs again. The fraction of zirconium left by one rinse is r = w/(Vs + w), so w = Vs·r/(1 − r).

Dividing a fixed total volume V_t into n equal rinses, with w fixed, leaves the fraction fₙ = (1 + x/n)⁻ⁿ, where x = V_t/w and n is treated as continuous. As n grows, fₙ tends to f∞ = exp(−x). For V_t = 5·Vs, ln f∞ = −5(1 − r)/r.

In the theorems, log is the natural logarithm, and r times a derivative with respect to r is the derivative with respect to ln r.
-/

open Real

namespace RinsingZirconiumFromACupWith

/-- At fixed rinse volume Vs > 0, and for r > 0 with r ≠ 1, the derivative of w = Vs·r/(1 − r) with respect to ln r equals w(Vs + w)/Vs. -/
theorem effective_volume_deriv_wrt_log_rinse_factor (Vs r : ℝ) (hVs : 0 < Vs) (hr : 0 < r) (hne : 1 - r ≠ 0) :
    r * deriv (fun r ↦ Vs * r / (1 - r)) r = Vs * r / (1 - r) * (Vs + Vs * r / (1 - r)) / Vs := by
  have hder : HasDerivAt (fun r ↦ Vs * r / (1 - r)) _ r :=
    ((hasDerivAt_id' _).const_mul Vs).fun_div ((hasDerivAt_id' _).const_sub 1) hne
  rw [hder.deriv]
  field_simp
  ring

/-- For fixed x > 0, the derivative of −ln fₙ = n·ln(1 + x/n) with respect to the number of rinses n > 0 equals ln(1 + x/n) − (x/n)/(1 + x/n). -/
theorem neg_log_residue_deriv_wrt_rinse_count (x n : ℝ) (hx : 0 < x) (hn : 0 < n) :
    deriv (fun n ↦ n * log (1 + x / n)) n = log (1 + x / n) - x / n / (1 + x / n) := by
  have hder : HasDerivAt (fun n ↦ n * log (1 + x / n)) _ n :=
    (hasDerivAt_id' _).fun_mul ((((hasDerivAt_const _ x).fun_div (hasDerivAt_id' _) (by positivity)).const_add 1).log (by positivity))
  rw [hder.deriv]
  field_simp
  ring

/-- For the total volume of five rinses, the logarithm of the limiting residue, ln f∞ = −5(1 − r)/r, has derivative 5/r with respect to ln r, for r > 0. -/
theorem log_limiting_residue_deriv_wrt_log_rinse_factor (r : ℝ) (hr : 0 < r) :
    r * deriv (fun r ↦ (-5) * (1 - r) / r) r = 5 / r := by
  have hder : HasDerivAt (fun r ↦ (-5) * (1 - r) / r) _ r :=
    (((hasDerivAt_id' _).const_sub 1).const_mul (-5)).fun_div (hasDerivAt_id' _) (by positivity)
  rw [hder.deriv]
  field_simp
  ring

end RinsingZirconiumFromACupWith
